import Mathlib

/-!
# Second-order coefficients of the bias and variance in Gaussian free-energy reweighting

The free-energy difference between a learned potential U₀ and a reference energy U₁ is estimated, for classical nuclei at temperature T, by exponentially averaging D = U₁ − U₀ over N independent samples of the learned canonical ensemble. D is assumed Gaussian with standard deviation σk_BT.

The symbol v is the variance of the normalised weight w = exp(−D/k_BT)/⟨exp(−D/k_BT)⟩, so v = exp(σ²) − 1. The third central moment of w is m₃ = v³ + 3v².

The estimate's error is −k_BT ln(1 + ε), where ε is the sample mean of w minus 1. Expanding at fixed σ and large N gives the N⁻² coefficients −m₃/3 + 3v²/4 for the bias, in units of k_BT, and −m₃ + 5v²/2 for the variance, in units of (k_BT)². The theorems simplify these two coefficients algebraically, taking the expansion as given.
-/

open Real

namespace SecondOrderCoefficientsOfTheBias

/-- For weight variance v > 0 and m₃ = v³ + 3v², the N⁻² coefficient of the bias, −m₃/3 + 3v²/4, equals −(v³/3 + v²/4). -/
theorem bias_second_order_coefficient (v : ℝ) (hv : 0 < v) :
    (-(v ^ 3 + 3 * v ^ 2)) / 3 + 3 * v ^ 2 / 4 = -(v ^ 3 / 3 + v ^ 2 / 4) := by
  ring

/-- For weight variance v > 0 and m₃ = v³ + 3v², the N⁻² coefficient of the variance of the free-energy estimate, −m₃ + 5v²/2, factors as −v(v² + v/2). -/
theorem variance_second_order_coefficient (v : ℝ) (hv : 0 < v) :
    (-(v ^ 3 + 3 * v ^ 2)) + 5 * v ^ 2 / 2 = (-v) * (v ^ 2 + v / 2) := by
  ring

end SecondOrderCoefficientsOfTheBias
